import Mathlib

/-!
# Loss coefficient of an ion in elastic collisions with gas atoms

An ion of mass M collides elastically and nonrelativistically with a gas atom of mass mg that is at rest, as in a helium collision cell. Scattering is isotropic in the centre-of-mass frame. At scattering angle θ in that frame, the ion retains the fraction 1 − κ(1 − cos θ) of its kinetic energy, where κ = 2·M·mg/(M + mg)² is the loss coefficient. The retained fraction is uniformly distributed between 1 − 2κ and 1, with mean 1 − κ, so κ is the mean fraction lost per collision. MM is the mass of a second ion species in the same gas, with loss coefficient 2·MM·mg/(MM + mg)²; for example, M may belong to ⁵⁶Fe⁺ and MM to ⁴⁰Ar¹⁶O⁺. All masses are positive. The collision kinematics is taken as given, and the theorems are algebraic identities for these coefficients.
-/

open Real

namespace LossCoefficientOfAnIonIn

/-- The smallest fraction of its energy that the ion can retain in one collision, 1 − 2κ, equals (M − mg)²/(M + mg)². -/
theorem minimum_retained_energy_fraction_eq (M mg : ℝ) (hM : 0 < M) (hmg : 0 < mg) :
    1 - 4 * M * mg / (M + mg) ^ 2 = (M - mg) ^ 2 / (M + mg) ^ 2 := by
  field_simp
  ring

/-- The mean fraction of its energy that the ion retains in one collision, 1 − κ, equals (M² + mg²)/(M + mg)². -/
theorem mean_retained_energy_fraction_eq (M mg : ℝ) (hM : 0 < M) (hmg : 0 < mg) :
    1 - 2 * M * mg / (M + mg) ^ 2 = (M ^ 2 + mg ^ 2) / (M + mg) ^ 2 := by
  field_simp
  ring

/-- The loss coefficient of an ion of mass M minus that of an ion of mass MM in the same gas equals 2·mg·(MM − M)·(M·MM − mg²)/((M + mg)²·(MM + mg)²). -/
theorem loss_coefficient_difference_factored (M MM mg : ℝ) (hM : 0 < M) (hMM : 0 < MM) (hmg : 0 < mg) :
    2 * M * mg / (M + mg) ^ 2 - 2 * MM * mg / (MM + mg) ^ 2 = 2 * mg * (MM - M) * (M * MM - mg ^ 2) / ((M + mg) ^ 2 * (MM + mg) ^ 2) := by
  field_simp
  ring

end LossCoefficientOfAnIonIn
